import Mathlib

/-!
# Algebraic steps for the Aslamazov–Larkin paraconductivity

Above a superconductor's critical temperature T_c, thermal fluctuations of the order parameter add to the conductivity. The premises are a quadratic Ginzburg–Landau free energy, linear relaxation with the BCS time τ₀ = πħ/(8k_B T_c), white noise, and a weak uniform electric field. A mode of wave number q has free energy proportional to w = ε + ξ₀²q², where ξ₀/√ε is the correlation length. For Josephson-coupled layers with period s and coupling length ξ_c, w = ε + ξ₀²(q_x² + q_y²) + C(1 − cos q_z s). A quartic term, added to first order in the bulk, shifts ε.

In the theorems, kT is k_B T_c, hb is ħ, ee is the elementary charge e (pairs carry −2e), ep is ε = (T − T_c)/T_c, CC is C = 2ξ_c²/s², and y is ξ₀q. All are positive.
-/

open Real

namespace AlgebraicStepsForTheAslamazovLarkin

/-- With the BCS time τ₀ = πħ/(8k_B T_c), the prefactor (2e)²τ₀k_B T_c/(2ħ²) of the paraconductivity's mode sum equals πe²/(4ħ). -/
theorem paraconductivity_prefactor_with_bcs_time (kT hb ee : ℝ) (hkT : 0 < kT) (hhb : 0 < hb) (hee : 0 < ee) :
    (2 * ee) ^ 2 * (π * hb / (8 * kT)) * kT / (2 * hb ^ 2) = π * ee ^ 2 / (4 * hb) := by
  field_simp
  ring

/-- The expression (ε + C)² − C², which stands under the square root in the paraconductivity of coupled layers, equals ε(ε + 2C). -/
theorem layered_radicand_factorization (ep CC : ℝ) (hep : 0 < ep) (hCC : 0 < CC) :
    (ep + CC) ^ 2 - CC ^ 2 = ep * (ep + 2 * CC) := by
  ring

/-- With y = ξ₀q and w = ε + y², the radial integrand y²(1/w − 1/y²) for the quartic shift of ε, in which the value at ε = 0 is subtracted, equals −ε/w. -/
theorem quartic_shift_integrand_simplification (y ep : ℝ) (hy : 0 < y) (hep : 0 < ep) :
    y ^ 2 * (1 / (ep + y ^ 2) - 1 / y ^ 2) = (-ep) / (ep + y ^ 2) := by
  field_simp
  ring

end AlgebraicStepsForTheAslamazovLarkin
